import Mathlib

/-!
# Algebra and calculus steps for the growth time of an oxide film at fixed voltage

An oxide film on silicon grows at fixed voltage V. The field in the film is uniform and equals V/x, where x is the thickness. Growth is limited by ions of charge q that enter the oxide by thermally activated jumps over a barrier. The field lowers this barrier by qaV/x, where a is the distance to the barrier top along the field. Reverse jumps are left out.

The growth rate is then dx/dt = u₀ exp(y), where y = qaV/(k_B T x), T is the temperature and u₀ is the rate without field. With x = 0 at t = 0, the time to reach the thickness x is proportional to the growth integral G(y) = ∫ exp(−w)/w² dw, taken from w = y to ∞. The symbol z stands for w/y − 1, so that 1/w² = 1/(y²(1 + z)²).
-/

open Real

namespace AlgebraAndCalculusStepsForThe

/-- Multiplied by (1 + z)², the linear approximation 1 − 2z of 1/(1 + z)² falls short of 1 by exactly 3z² + 2z³, for z > 0. -/
theorem linear_approximation_remainder (z : ℝ) (hz : 0 < z) :
    1 - (1 - 2 * z) * (1 + z) ^ 2 = 3 * z ^ 2 + 2 * z ^ 3 := by
  ring

/-- Multiplied by (1 + z)², the quadratic approximation 1 − 2z + 3z² of 1/(1 + z)² exceeds 1 by exactly 4z³ + 3z⁴, for z > 0. -/
theorem quadratic_approximation_remainder (z : ℝ) (hz : 0 < z) :
    (1 - 2 * z + 3 * z ^ 2) * (1 + z) ^ 2 - 1 = 4 * z ^ 3 + 3 * z ^ 4 := by
  ring

/-- For y > 0, the negative derivative of the trial function exp(−y)/(y(y + 2)) with respect to y equals the integrand of the growth integral at y, exp(−y)/y², times the factor 1 − 2/(y + 2)². -/
theorem neg_deriv_trial_function_eq_integrand_mul_factor (y : ℝ) (hy : 0 < y) :
    -deriv (fun y ↦ exp (-y) / (y * (y + 2))) y = exp (-y) / y ^ 2 * (1 - 2 / (y + 2) ^ 2) := by
  have hder : HasDerivAt (fun y ↦ exp (-y) / (y * (y + 2))) _ y :=
    (hasDerivAt_id' _).fun_neg.exp.fun_div ((hasDerivAt_id' _).fun_mul ((hasDerivAt_id' _).add_const 2)) (by positivity)
  rw [hder.deriv]
  field_simp
  ring

end AlgebraAndCalculusStepsForThe
